import Mathlib

/-!
# Kerr phase in a waveguide with two-photon absorption

Light runs forward in a single guided mode with linear loss, an instantaneous Kerr effect and instantaneous two-photon absorption. Dispersion, self-steepening, heating, free-carrier effects and higher-order absorption are neglected. The position along the guide is z, measured from the input, and J is the intensity just inside the input. Iz is the intensity at z. Intensity is lost per unit length at the rate al·Iz by linear loss and bt·Iz² by two-photon absorption. kn is the vacuum wavenumber times the Kerr coefficient. The dimensionless absorption strength uu is bt·J times the effective length (1 − exp(−al·L))/al, where L is the guide length; for a Gaussian pulse, uu is its value at the peak. sx is the time in the frame moving with the pulse, divided by the duration parameter τ, where the input intensity is proportional to exp(−sx²).
-/

open Real

namespace KerrPhaseInAWaveguideWith

/-- The given intensity profile along the guide has the z-derivative −al·Iz − bt·Iz², the sum of the linear and two-photon loss terms. -/
theorem intensity_satisfies_linear_and_two_photon_loss_equation (z al bt J Iz : ℝ) (hz : 0 < z) (hal : 0 < al) (hbt : 0 < bt) (hJ : 0 < J)
    (hne : 1 + bt * J * (1 - exp ((-al) * z)) / al ≠ 0)
    (eIz : Iz = J * exp ((-al) * z) / (1 + bt * J * (1 - exp ((-al) * z)) / al)) :
    deriv (fun z ↦ J * exp ((-al) * z) / (1 + bt * J * (1 - exp ((-al) * z)) / al)) z = (-al) * Iz - bt * Iz ^ 2 := by
  subst eIz
  have hder : HasDerivAt (fun z ↦ J * exp ((-al) * z) / (1 + bt * J * (1 - exp ((-al) * z)) / al)) _ z :=
    (((hasDerivAt_id' _).const_mul (-al)).exp.const_mul J).fun_div ((((((hasDerivAt_id' _).const_mul (-al)).exp.const_sub 1).const_mul (bt * J)).div_const al).const_add 1) hne
  rw [hder.deriv]
  field_simp

/-- At z = 0 the intensity profile takes the launched value J. -/
theorem intensity_at_input_eq_launched_intensity (al bt J : ℝ) (hal : 0 < al) (hbt : 0 < bt) (hJ : 0 < J)
    (hne : 1 + bt * J * (1 - exp ((-al) * 0)) / al ≠ 0) :
    J * exp ((-al) * 0) / (1 + bt * J * (1 - exp ((-al) * 0)) / al) = J := by
  norm_num

/-- The z-derivative of the logarithmic phase expression is kn·Iz, the rate at which the Kerr effect adds phase at the local intensity. -/
theorem deriv_logarithmic_phase_eq_kerr_rate (z al bt J kn Iz : ℝ) (hz : 0 < z) (hal : 0 < al) (hbt : 0 < bt) (hJ : 0 < J)
    (hkn : 0 < kn) (hne : 1 + bt * J * (1 - exp ((-al) * z)) / al ≠ 0)
    (eIz : Iz = J * exp ((-al) * z) / (1 + bt * J * (1 - exp ((-al) * z)) / al)) :
    deriv (fun z ↦ kn / bt * log (1 + bt * J * (1 - exp ((-al) * z)) / al)) z = kn * Iz := by
  subst eIz
  have hder : HasDerivAt (fun z ↦ kn / bt * log (1 + bt * J * (1 - exp ((-al) * z)) / al)) _ z :=
    (((((((hasDerivAt_id' _).const_mul (-al)).exp.const_sub 1).const_mul (bt * J)).div_const al).const_add 1).log hne).const_mul (kn / bt)
  rw [hder.deriv]
  field_simp

/-- The phase in units of kn/bt, log(1 + uu), grows per unit of log uu at the rate uu/(1 + uu). -/
theorem phase_gain_per_log_absorption_strength (uu : ℝ) (huu : 0 < uu) :
    uu * deriv (fun uu ↦ log (1 + uu)) uu = uu / (1 + uu) := by
  have hder : HasDerivAt (fun uu ↦ log (1 + uu)) _ uu :=
    ((hasDerivAt_id' _).const_add 1).log (by positivity)
  rw [hder.deriv]
  ring

/-- For a Gaussian pulse, minus the sx-derivative of the phase in units of kn/bt is 2·sx·uu·exp(−sx²)/(1 + uu·exp(−sx²)). This is the shift of the instantaneous angular frequency in units of kn/(bt·τ). -/
theorem gaussian_pulse_frequency_shift (uu sx : ℝ) (huu : 0 < uu) :
    -deriv (fun sx ↦ log (1 + uu * exp (-sx ^ 2))) sx = 2 * sx * uu * exp (-sx ^ 2) / (1 + uu * exp (-sx ^ 2)) := by
  have hder : HasDerivAt (fun sx ↦ log (1 + uu * exp (-sx ^ 2))) _ sx :=
    ((((hasDerivAt_id' _).fun_pow 2).fun_neg.exp.const_mul uu).const_add 1).log (by positivity)
  rw [hder.deriv]
  ring

end KerrPhaseInAWaveguideWith
